import Mathlib

/-!
# Interpoly-field bound on the programmable window of a floating-gate cell

A floating gate is separated from the channel by a tunnel dielectric (thickness tts, absolute permittivity ets, area Ats, capacitance Cts) and from the control gate by an interpoly dielectric (tis, eis, Ais, Cis). Both are linear and charge-free, with uniform fields and no parasitic flux. The flux ratio is kas = ets·Ats/(eis·Ais), and ds is the length tts + kas·tis. The interpoly field's magnitude may not exceed Em. Efs is the tunnel field at the end of programming, with the channel at zero potential. Gauss's law gives the threshold shift from neutral as tis·(interpoly field − kas·tunnel field), hence the programming bound tis·(Em − kas·Efs); this is taken as given. In the window theorem, erasing ends at tunnel field −Es. In the derivative theorem, Es is the tunnel field in the Fowler–Nordheim current density aa·Es²·exp(−Bs/Es), with positive constants aa and Bs.
-/

open Real

namespace InterpolyFieldBoundOnTheProgrammable

/-- The gate coupling ratio Cis/(Cis + Cts) equals the tunnel thickness divided by the length ds. -/
theorem gate_coupling_ratio_eq_length_ratio (tts tis ets eis Ats Ais Cis Cts kas ds : ℝ) (htts : 0 < tts) (htis : 0 < tis)
    (hets : 0 < ets) (heis : 0 < eis) (hAts : 0 < Ats) (hAis : 0 < Ais)
    (eCis : Cis = eis * Ais / tis) (eCts : Cts = ets * Ats / tts)
    (ekas : kas = ets * Ats / (eis * Ais)) (eds : ds = tts + kas * tis) :
    Cis / (Cis + Cts) = tts / ds := by
  subst eds ekas eCts eCis
  field_simp

/-- The interpoly capacitance times the programming bound equals the interpoly displacement flux at the field limit minus the tunnel displacement flux at the final field. -/
theorem capacitance_mul_programming_bound_eq_flux_difference (tis ets eis Ats Ais Em Efs Cis kas : ℝ) (htis : 0 < tis) (hets : 0 < ets)
    (heis : 0 < eis) (hAts : 0 < Ats) (hAis : 0 < Ais) (hEm : 0 < Em) (hEfs : 0 < Efs)
    (eCis : Cis = eis * Ais / tis) (ekas : kas = ets * Ats / (eis * Ais)) :
    Cis * tis * (Em - kas * Efs) = eis * Ais * Em - ets * Ats * Efs := by
  subst ekas eCis
  field_simp

/-- The tunnel area divided by the interpoly capacitance equals the flux ratio times the interpoly thickness divided by the tunnel permittivity. -/
theorem tunnel_area_div_interpoly_capacitance_eq (tis ets eis Ats Ais Cis kas : ℝ) (htis : 0 < tis) (hets : 0 < ets) (heis : 0 < eis)
    (hAts : 0 < Ats) (hAis : 0 < Ais) (eCis : Cis = eis * Ais / tis)
    (ekas : kas = ets * Ats / (eis * Ais)) :
    Ats / Cis = kas * tis / ets := by
  subst ekas eCis
  field_simp

/-- The sum of the voltage drops across the tunnel dielectric at field Efs and the interpoly dielectric at its limit Em equals ds·Efs plus the programming bound. -/
theorem voltage_drop_sum_eq_field_term_add_programming_bound (tts tis ets eis Ats Ais Em Efs kas ds : ℝ) (htts : 0 < tts) (htis : 0 < tis)
    (hets : 0 < ets) (heis : 0 < eis) (hAts : 0 < Ats) (hAis : 0 < Ais) (hEm : 0 < Em)
    (hEfs : 0 < Efs) (ekas : kas = ets * Ats / (eis * Ais)) (eds : ds = tts + kas * tis) :
    tts * Efs + tis * Em = ds * Efs + tis * (Em - kas * Efs) := by
  subst eds ekas
  ring

/-- At a positive tunnel field Es, the derivative of the Fowler–Nordheim current density with respect to Es is aa·(2·Es + Bs)·exp(−Bs/Es). -/
theorem deriv_fowler_nordheim_current_density (Es Bs aa : ℝ) (hEs : 0 < Es) (hBs : 0 < Bs) (haa : 0 < aa) :
    deriv (fun Es ↦ aa * Es ^ 2 * exp ((-Bs) / Es)) Es = aa * (2 * Es + Bs) * exp ((-Bs) / Es) := by
  have hder : HasDerivAt (fun Es ↦ aa * Es ^ 2 * exp ((-Bs) / Es)) _ Es :=
    (((hasDerivAt_id' _).fun_pow 2).const_mul aa).fun_mul ((hasDerivAt_const _ (-Bs)).fun_div (hasDerivAt_id' _) (by positivity)).exp
  rw [hder.deriv]
  field_simp
  ring

/-- The programming bound tis·(Em − kas·Efs) and the corresponding erase expression tis·(Em − kas·Es) add up to tis·(2·Em − kas·(Efs + Es)), the expression for the bound on the full threshold window. -/
theorem programming_bound_add_erase_bound_eq_window_bound (tis ets eis Ats Ais Em Efs Es kas : ℝ) (htis : 0 < tis) (hets : 0 < ets)
    (heis : 0 < eis) (hAts : 0 < Ats) (hAis : 0 < Ais) (hEm : 0 < Em) (hEfs : 0 < Efs)
    (hEs : 0 < Es) (ekas : kas = ets * Ats / (eis * Ais)) :
    tis * (Em - kas * Efs) + tis * (Em - kas * Es) = tis * (2 * Em - kas * (Efs + Es)) := by
  subst ekas
  ring

end InterpolyFieldBoundOnTheProgrammable
